import Mathlib

/-!
# Cooper-pair box and transmon: second-order level shift and first correction to the charge dispersion

A Cooper-pair box has Hamiltonian H = 4E_C(n − n_g)² − E_J cos φ, with offset charge n_g; rr is E_J/E_C.

For small rr, a charge state has energy E_C·nu², where nu = 2|n − n_g|. The Josephson term couples it to the states nu ± 2 with amplitude −E_J/2.

For large rr, put λ = √(rr/2) and ξ = √(λ/2)·φ; k is the level index, treated as a positive real number. The coefficient of ξᵏ in the wavefunction has relative corrections I/λ for the well solution and O/λ for the barrier solution, with these expressions taken as given:

I = (k+1)(k+2)(k+3)(k+4)/1536 − (2k+3)(k+1)(k+2)/96,
O = (k²+5k+3)/48 − (2k+3)k(k−1)/192 + k(k−1)(k−2)(k−3)/1536.

To first order, matching the solutions multiplies the norm integral by 1 + 2(O − I)/λ, and the charge dispersion Eₖ(n_g = 1/2) − Eₖ(n_g = 0) by 1 − 2(O − I)/λ.
-/

open Real

namespace CooperPairBoxAndTransmonSecond

/-- For positive rr and nu and nonzero denominators, the two second-order terms from coupling the charge state nu to nu + 2 and nu − 2 sum to rr²/(8(nu² − 1)), in units of E_C. -/
theorem second_order_charge_state_shift_closed_form (rr nu : ℝ) (hrr : 0 < rr) (hnu : 0 < nu) (hne : nu ^ 2 - (nu + 2) ^ 2 ≠ 0)
    (hne1 : nu ^ 2 - (nu - 2) ^ 2 ≠ 0) (hne2 : 8 * (nu ^ 2 - 1) ≠ 0) :
    (rr / 2) ^ 2 * (1 / (nu ^ 2 - (nu + 2) ^ 2) + 1 / (nu ^ 2 - (nu - 2) ^ 2)) = rr ^ 2 / (8 * (nu ^ 2 - 1)) := by
  grind

/-- For k > 0, the coefficient 2(O − I) of 1/λ in the relative correction to the norm integral equals (6k² + 14k + 7)/32. -/
theorem norm_correction_coefficient_closed_form (k : ℝ) (hk : 0 < k) :
    2 * ((k ^ 2 + 5 * k + 3) / 48 - (2 * k + 3) * k * (k - 1) / 192 + k * (k - 1) * (k - 2) * (k - 3) / 1536 - (k + 1) * (k + 2) * (k + 3) * (k + 4) / 1536 + (2 * k + 3) * (k + 1) * (k + 2) / 96) = (6 * k ^ 2 + 14 * k + 7) / 32 := by
  ring

end CooperPairBoxAndTransmonSecond
